import Mathlib

/-!
# Counting and storing the permutationally unique two-electron integrals

For a real basis, the two-electron integral (μν|λσ) is unchanged by swapping μ with ν, λ with σ, or the two pairs. A class of equivalent index quadruples is thus an unordered pair of unordered index pairs, with repetition allowed. Conventional SCF stores one 8-byte value per class, without point-group symmetry, screening or compression.

Both n and x denote the number of basis functions, treated as a positive real number. Ks = n(n − 1)/2 counts unordered index pairs with two different members. The classes are: n of type (μμ|μμ), size 1; Ks of type (μμ|λλ), size 2; Ks of type (μν|μν), size 4; n·Ks of type (μν|λλ), size 4; and Ks(Ks − 1)/2 others, size 8. Bx = x⁴ + 2x³ + 3x² + 2x is the list's size in bytes. The theorems check the algebra, taking these counts as given.
-/

open Real

namespace CountingAndStoringThePermutationallyUnique

/-- With M = n(n + 1)/2 index pairs, the number M(M + 1)/2 of unique integrals equals n(n + 1)(n² + n + 2)/8. -/
theorem pairs_of_index_pairs_closed_form (n : ℝ) (hn : 0 < n) :
    n * (n + 1) / 2 * (n * (n + 1) / 2 + 1) / 2 = n * (n + 1) * (n ^ 2 + n + 2) / 8 := by
  ring

/-- The number of unique integrals, n(n + 1)(n² + n + 2)/8, expands to (n⁴ + 2n³ + 3n² + 2n)/8. -/
theorem unique_integral_count_expanded (n : ℝ) (hn : 0 < n) :
    n * (n + 1) * (n ^ 2 + n + 2) / 8 = (n ^ 4 + 2 * n ^ 3 + 3 * n ^ 2 + 2 * n) / 8 := by
  ring

/-- For x basis functions, the number of unique integrals divided by its leading term x⁴/8 is 1 + 2/x + 3/x² + 2/x³. -/
theorem unique_integral_count_over_leading_term (x : ℝ) (hx : 0 < x) :
    x * (x + 1) * (x ^ 2 + x + 2) / 8 / (x ^ 4 / 8) = 1 + 2 / x + 3 / x ^ 2 + 2 / x ^ 3 := by
  field_simp
  ring

/-- The numbers of classes of the five kinds add up to n(n + 1)(n² + n + 2)/8, the number of unique integrals. -/
theorem class_counts_sum_to_unique_integral_count (n Ks : ℝ) (hn : 0 < n) (eKs : Ks = n * (n - 1) / 2) :
    n + Ks + Ks + n * Ks + Ks * (Ks - 1) / 2 = n * (n + 1) * (n ^ 2 + n + 2) / 8 := by
  subst eKs
  ring

/-- The numbers of classes of the five kinds, weighted by their sizes 1, 2, 4, 4 and 8, add up to n⁴, the number of index quadruples. -/
theorem size_weighted_class_counts_sum_to_all_quadruples (n Ks : ℝ) (hn : 0 < n) (eKs : Ks = n * (n - 1) / 2) :
    n + 2 * Ks + 4 * Ks + 4 * n * Ks + 4 * Ks * (Ks - 1) = n ^ 4 := by
  subst eKs
  ring

/-- The deficits 1 − g/8, where g is the size of a class, summed over all classes give (2n³ + 3n² + 2n)/8. This is the amount by which the number of unique integrals exceeds n⁴/8. -/
theorem class_deficits_sum_to_excess_over_leading_term (n Ks : ℝ) (hn : 0 < n) (eKs : Ks = n * (n - 1) / 2) :
    7 * n / 8 + 3 * Ks / 4 + Ks / 2 + n * Ks / 2 = (2 * n ^ 3 + 3 * n ^ 2 + 2 * n) / 8 := by
  subst eKs
  ring

/-- The size in bytes of the integral list for x basis functions equals (x² + x + 1)² − 1. -/
theorem storage_eq_square_minus_one (x Bx : ℝ) (hx : 0 < x) (eBx : Bx = x ^ 4 + 2 * x ^ 3 + 3 * x ^ 2 + 2 * x) :
    Bx = (x ^ 2 + x + 1) ^ 2 - 1 := by
  subst eBx
  ring

/-- Subtracting the size in bytes of the integral list from (x + 1)⁴ leaves 2x³ + 3x² + 2x + 1. -/
theorem fourth_power_of_basis_size_plus_one_minus_storage (x Bx : ℝ) (hx : 0 < x) (eBx : Bx = x ^ 4 + 2 * x ^ 3 + 3 * x ^ 2 + 2 * x) :
    (x + 1) ^ 4 - Bx = 2 * x ^ 3 + 3 * x ^ 2 + 2 * x + 1 := by
  subst eBx
  ring

/-- Subtracting (x + ½)⁴ from the size in bytes of the integral list leaves (3/2)x(x + 1) − 1/16. -/
theorem storage_minus_fourth_power_of_basis_size_plus_half (x Bx : ℝ) (hx : 0 < x) (eBx : Bx = x ^ 4 + 2 * x ^ 3 + 3 * x ^ 2 + 2 * x) :
    Bx - (x + 1 / 2) ^ 4 = 3 / 2 * x * (x + 1) - 1 / 16 := by
  subst eBx
  ring

end CountingAndStoringThePermutationallyUnique
